import Mathlib

/-!
# Thermal noise factor and conductances of a long-channel MOSFET

An n-channel MOSFET operates in strong inversion below saturation. The current is pure drift with constant mobility μ, and each slice of the channel has independent thermal noise at the uniform temperature T. The inversion charge per area has magnitude C_ox (Vo − ms·V) at the channel potential V relative to the source. Here Vo is the gate voltage minus the constant threshold voltage, and ms is the constant body factor. Vx is the drain voltage relative to the source, and K = W μ C_ox / L for channel width W, length L and oxide capacitance per area C_ox. The drain current is K (Vo·Vx − ms·Vx²/2), and its slope in Vx at zero drain voltage is K·Vo. The symbol eta is 1 − ms·Vx/Vo, which equals the output conductance divided by K·Vo. The noise factor gam is the one-sided thermal spectral density of the drain current divided by 4kT·K·Vo, with k the Boltzmann constant.
-/

open Real

namespace ThermalNoiseFactorAndConductancesOf

/-- The noise factor is the sum of its saturation limit 2/3 and the term (2/3) eta²/(1 + eta). -/
theorem noise_factor_eq_two_thirds_add_remainder (eta gam : ℝ) (heta : 0 < eta) (egam : gam = 2 / 3 * (1 + eta + eta ^ 2) / (1 + eta)) :
    gam = 2 / 3 + 2 / 3 * eta ^ 2 / (1 + eta) := by
  subst egam
  field_simp

/-- The noise factor minus the conductance ratio eta equals (1 − eta)(2 + eta)/(3(1 + eta)). -/
theorem noise_factor_sub_conductance_ratio (eta gam : ℝ) (heta : 0 < eta) (egam : gam = 2 / 3 * (1 + eta + eta ^ 2) / (1 + eta)) :
    gam - eta = (1 - eta) * (2 + eta) / (3 * (1 + eta)) := by
  subst egam
  field_simp
  ring

/-- The output conductance plus the body factor times the transconductance equals the channel conductance at zero drain voltage, K·Vo. -/
theorem output_conductance_add_body_factor_mul_transconductance (K Vo ms Vx : ℝ) (hK : 0 < K) (hVo : 0 < Vo) (hms : 0 < ms) (hVx : 0 < Vx) :
    deriv (fun Vx ↦ K * (Vo * Vx - ms * Vx ^ 2 / 2)) Vx + ms * deriv (fun Vo ↦ K * (Vo * Vx - ms * Vx ^ 2 / 2)) Vo = K * Vo := by
  have hder1 : HasDerivAt (fun Vx ↦ K * (Vo * Vx - ms * Vx ^ 2 / 2)) _ Vx :=
    (((hasDerivAt_id' _).const_mul Vo).fun_sub ((((hasDerivAt_id' _).fun_pow 2).const_mul ms).div_const 2)).const_mul K
  have hder2 : HasDerivAt (fun Vo ↦ K * (Vo * Vx - ms * Vx ^ 2 / 2)) _ Vo :=
    (((hasDerivAt_id' _).mul_const Vx).sub_const (ms * Vx ^ 2 / 2)).const_mul K
  rw [hder1.deriv, hder2.deriv]
  ring

end ThermalNoiseFactorAndConductancesOf
